import Mathlib

/-!
# Depolarisation field and minimum ferroelectric thickness in a gate stack

A planar ferroelectric (thickness tf, non-switching relative permittivity ef) and a dielectric interlayer (thickness ti, relative permittivity ei) lie between ideal electrodes at zero total voltage, without trapped charge. The ferroelectric has uniform saturation polarisation ps. The vacuum permittivity is e0, and Dl = ef·ti + ei·tf is a length.

The field magnitudes from electrostatics are taken as given: EdS = ps/(e0·(ef + ei·tf/ti)) for the depolarisation field in the ferroelectric, and EiM = ps·tf/(e0·Dl) in the interlayer. CFs and CIs are the capacitances per unit area of ferroelectric and interlayer.

The saturated state is stable when EdS is below the coercive field ec; tmS, when positive, is the minimum ferroelectric thickness for this. With a limit el imposed on the interlayer field, PstS = e0·(ef·ec + ei·el) is the polarisation bound for meeting both field limits.
-/

open Real

namespace DepolarisationFieldAndMinimumFerroelectricThickness

/-- At fixed interlayer thickness, the derivative of the magnitude of the depolarisation field with respect to the ferroelectric thickness tf is −ps·ei·ti/(e0·Dl²). -/
theorem depolarisation_field_deriv_thickness (ef ei tf ti e0 ps Dl : ℝ) (hef : 0 < ef) (hei : 0 < ei) (htf : 0 < tf) (hti : 0 < ti)
    (he0 : 0 < e0) (hps : 0 < ps) (eDl : Dl = ef * ti + ei * tf) :
    deriv (fun tf ↦ ps / (e0 * (ef + ei * tf / ti))) tf = (-ps) * ei * ti / (e0 * Dl ^ 2) := by
  subst eDl
  have hder : HasDerivAt (fun tf ↦ ps / (e0 * (ef + ei * tf / ti))) _ tf :=
    (hasDerivAt_const _ ps).fun_div (((((hasDerivAt_id' _).const_mul ei).div_const ti).const_add ef).const_mul e0) (by positivity)
  rw [hder.deriv]
  field_simp
  ring

/-- The capacitances per unit area of the ferroelectric, e0·ef/tf, and of the interlayer, e0·ei/ti, add up to e0·Dl/(tf·ti). -/
theorem sum_of_layer_capacitances (ef ei tf ti e0 CFs CIs Dl : ℝ) (hef : 0 < ef) (hei : 0 < ei) (htf : 0 < tf)
    (hti : 0 < ti) (he0 : 0 < e0) (eCFs : CFs = e0 * ef / tf) (eCIs : CIs = e0 * ei / ti)
    (eDl : Dl = ef * ti + ei * tf) :
    CFs + CIs = e0 * Dl / (tf * ti) := by
  subst eDl eCIs eCFs
  field_simp

/-- The expression for the magnitude of the depolarisation field, evaluated at tf = tmS = (ti/ei)·(ps/(e0·ec) − ef), equals the coercive field ec. -/
theorem depolarisation_field_eq_coercive_field_at_min_thickness (ef ei ti e0 ec ps tmS : ℝ) (hef : 0 < ef) (hei : 0 < ei) (hti : 0 < ti) (he0 : 0 < e0)
    (hec : 0 < ec) (hps : 0 < ps) (hne : e0 * (ef + ei * tmS / ti) ≠ 0)
    (etmS : tmS = ti / ei * (ps / (e0 * ec) - ef)) :
    ps / (e0 * (ef + ei * tmS / ti)) = ec := by
  subst etmS
  grind

/-- At fixed interlayer thickness, the derivative of the magnitude of the interlayer field with respect to the ferroelectric thickness tf is ps·ef·ti/(e0·Dl²). -/
theorem interlayer_field_deriv_thickness (ef ei tf ti e0 ps Dl : ℝ) (hef : 0 < ef) (hei : 0 < ei) (htf : 0 < tf) (hti : 0 < ti)
    (he0 : 0 < e0) (hps : 0 < ps) (eDl : Dl = ef * ti + ei * tf) :
    deriv (fun tf ↦ ps * tf / (e0 * (ef * ti + ei * tf))) tf = ps * ef * ti / (e0 * Dl ^ 2) := by
  subst eDl
  have hder : HasDerivAt (fun tf ↦ ps * tf / (e0 * (ef * ti + ei * tf))) _ tf :=
    ((hasDerivAt_id' _).const_mul ps).fun_div ((((hasDerivAt_id' _).const_mul ei).const_add (ef * ti)).const_mul e0) (by positivity)
  rw [hder.deriv]
  field_simp
  ring

/-- The magnitudes of the depolarisation field and the interlayer field, each multiplied by the absolute permittivity of its layer, add up to the saturation polarisation. -/
theorem weighted_field_magnitudes_sum_to_polarisation (ef ei tf ti e0 ps EdS Dl EiM : ℝ) (hef : 0 < ef) (hei : 0 < ei) (htf : 0 < tf)
    (hti : 0 < ti) (he0 : 0 < e0) (hps : 0 < ps)
    (eEdS : EdS = ps / (e0 * (ef + ei * tf / ti))) (eDl : Dl = ef * ti + ei * tf)
    (eEiM : EiM = ps * tf / (e0 * Dl)) :
    e0 * ef * EdS + e0 * ei * EiM = ps := by
  subst eEiM eDl eEdS
  field_simp

/-- For the ferroelectric thickness tf = ti·el/ec, the ratio of the magnitude of the depolarisation field to the coercive field equals ps/PstS. -/
theorem depolarisation_field_over_coercive_field_at_matched_thickness (ef ei ti e0 ec el ps PstS : ℝ) (hef : 0 < ef) (hei : 0 < ei) (hti : 0 < ti)
    (he0 : 0 < e0) (hec : 0 < ec) (hel : 0 < el) (hps : 0 < ps)
    (ePstS : PstS = e0 * (ef * ec + ei * el)) :
    ps / (e0 * (ef + ei * (ti * el / ec) / ti)) / ec = ps / PstS := by
  subst ePstS
  field_simp

/-- For the ferroelectric thickness tf = ti·el/ec, the ratio of the magnitude of the interlayer field to its limit el equals ps/PstS. -/
theorem interlayer_field_over_limit_at_matched_thickness (ef ei ti e0 ec el ps PstS : ℝ) (hef : 0 < ef) (hei : 0 < ei) (hti : 0 < ti)
    (he0 : 0 < e0) (hec : 0 < ec) (hel : 0 < el) (hps : 0 < ps)
    (ePstS : PstS = e0 * (ef * ec + ei * el)) :
    ps * (ti * el / ec) / (e0 * (ef * ti + ei * (ti * el / ec))) / el = ps / PstS := by
  subst ePstS
  field_simp

end DepolarisationFieldAndMinimumFerroelectricThickness
